import Mathlib

/-!
# The isotope coefficient of a superconductor with retarded Coulomb repulsion

A superconductor with ion mass x has phonon energy w, in units where w = 1/√x. The electron–phonon coupling l, the Coulomb repulsion u and its cutoff energy ee ≫ w are mass-independent. Both msx and y denote the Coulomb pseudopotential μ* = u/(1+u·el), where el = ln(ee/w).

The two-well model of the Eliashberg equations is assumed: the gap is Δ₁ below w and Δ₂ between w and ee, with Δ₂ = −u·Lg·Δ₁ − u·el·Δ₂. Here Lg = ln(Cw/(k_B·T_c)), C is a constant, and the transition temperature T_c satisfies k_B·T_c ≪ w. For l > μ* the model gives Lg = (1+l)/(l−μ*), so ln T_c = −(ln x)/2 − Lg + const. McMillan's formula, an alternative premise with constants aa and bb, replaces Lg there by aa(1+l)/(l−μ*(1+bb·l)). The isotope coefficient is α = −x·d(ln T_c)/dx.
-/

open Real

namespace TheIsotopeCoefficientOfASuperconductor

/-- The gap ratio Δ₂/Δ₁ = −μ*·Lg, with μ* = u/(1+u·el), satisfies the two-well gap equation for energies above the phonon energy. -/
theorem gap_ratio_solves_upper_gap_equation (u el Lg : ℝ) (hu : 0 < u) (hel : 0 < el) (hLg : 0 < Lg) :
    (-u) * Lg - u * el * ((-u) / (1 + u * el) * Lg) = (-u) / (1 + u * el) * Lg := by
  field_simp
  ring

/-- At fixed repulsion and cutoff, the derivative of the Coulomb pseudopotential with respect to the logarithm of the phonon energy equals its square: w·dμ*/dw = μ*². -/
theorem pseudopotential_deriv_wrt_log_phonon_energy_eq_sq (w u ee : ℝ) (hw : 0 < w) (hu : 0 < u) (hee : 0 < ee) (hne : 1 + u * log (ee / w) ≠ 0) :
    w * deriv (fun w ↦ u / (1 + u * log (ee / w))) w = (u / (1 + u * log (ee / w))) ^ 2 := by
  have hder : HasDerivAt (fun w ↦ u / (1 + u * log (ee / w))) _ w :=
    (hasDerivAt_const _ u).fun_div (((((hasDerivAt_const _ ee).fun_div (hasDerivAt_id' _) (by positivity)).log (by positivity)).const_mul u).const_add 1) hne
  rw [hder.deriv]
  field_simp
  ring

/-- Differentiating the two-well expression for ln T_c, including the mass dependence of μ*, gives the isotope coefficient α = ½[1 − (1+l)μ*²/(l−μ*)²]. -/
theorem two_well_isotope_coefficient (x l u ee msx : ℝ) (hx : 0 < x) (hl : 0 < l) (hu : 0 < u) (hee : 0 < ee)
    (hne : 1 + u * log (ee * √x) ≠ 0) (hne1 : l - u / (1 + u * log (ee * √x)) ≠ 0)
    (hne2 : (l - msx) ^ 2 ≠ 0) (emsx : msx = u / (1 + u * log (ee * √x))) :
    (-x) * deriv (fun x ↦ (-log x) / 2 - (1 + l) / (l - u / (1 + u * log (ee * √x)))) x = (1 - (1 + l) * msx ^ 2 / (l - msx) ^ 2) / 2 := by
  subst emsx
  have hder : HasDerivAt (fun x ↦ (-log x) / 2 - (1 + l) / (l - u / (1 + u * log (ee * √x)))) _ x :=
    (((hasDerivAt_id' _).log (by positivity)).fun_neg.div_const 2).fun_sub ((hasDerivAt_const _ (1 + l)).fun_div (((hasDerivAt_const _ u).fun_div ((((((hasDerivAt_id' _).sqrt (by positivity)).const_mul ee).log (by positivity)).const_mul u).const_add 1) hne).const_sub l) hne1)
  rw [hder.deriv]
  field_simp
  rw [Real.sq_sqrt (by positivity)]
  ring

/-- With the gap ratio at the transition, Δ₂/Δ₁ = −μ*(1+l)/(l−μ*), the expression ½[1 − (Δ₂/Δ₁)²/(1+l)] equals the two-well isotope coefficient. -/
theorem two_well_isotope_coefficient_in_terms_of_gap_ratio (y l : ℝ) (hy : 0 < y) (hl : 0 < l) (hne : l - y ≠ 0) (hne1 : (l - y) ^ 2 ≠ 0) :
    (1 - (y * (1 + l) / (l - y)) ^ 2 / (1 + l)) / 2 = (1 - (1 + l) * y ^ 2 / (l - y) ^ 2) / 2 := by
  field_simp

/-- Differentiating McMillan's expression for ln T_c, including the mass dependence of μ*, gives the isotope coefficient α = ½[1 − aa(1+l)(1+bb·l)μ*²/(l−μ*(1+bb·l))²]. -/
theorem mcmillan_isotope_coefficient (x l u ee aa bb msx : ℝ) (hx : 0 < x) (hl : 0 < l) (hu : 0 < u) (hee : 0 < ee)
    (haa : 0 < aa) (hbb : 0 < bb) (hne : 1 + u * log (ee * √x) ≠ 0)
    (hne1 : l - u / (1 + u * log (ee * √x)) * (1 + bb * l) ≠ 0)
    (hne2 : (l - msx * (1 + bb * l)) ^ 2 ≠ 0) (emsx : msx = u / (1 + u * log (ee * √x))) :
    (-x) * deriv (fun x ↦ (-log x) / 2 - aa * (1 + l) / (l - u / (1 + u * log (ee * √x)) * (1 + bb * l))) x = (1 - aa * (1 + l) * (1 + bb * l) * msx ^ 2 / (l - msx * (1 + bb * l)) ^ 2) / 2 := by
  subst emsx
  have hder : HasDerivAt (fun x ↦ (-log x) / 2 - aa * (1 + l) / (l - u / (1 + u * log (ee * √x)) * (1 + bb * l))) _ x :=
    (((hasDerivAt_id' _).log (by positivity)).fun_neg.div_const 2).fun_sub ((hasDerivAt_const _ (aa * (1 + l))).fun_div ((((hasDerivAt_const _ u).fun_div ((((((hasDerivAt_id' _).sqrt (by positivity)).const_mul ee).log (by positivity)).const_mul u).const_add 1) hne).mul_const (1 + bb * l)).const_sub l) hne1)
  rw [hder.deriv]
  field_simp
  rw [Real.sq_sqrt (by positivity)]
  ring

/-- For positive coupling l, the two expressions l/(1+√(1+l)) and √(1+l) − 1 for the threshold pseudopotential, at which the two-well isotope coefficient vanishes, are equal. -/
theorem threshold_pseudopotential_forms_agree (l : ℝ) (hl : 0 < l) :
    l / (1 + √(1 + l)) = √(1 + l) - 1 := by
  grind

/-- At the threshold μ* = √(1+l) − 1, the quantity Lg = (1+l)/(l−μ*) in the exponent of the two-well transition temperature equals 1 + 1/μ*. -/
theorem two_well_exponent_at_threshold (l : ℝ) (hl : 0 < l) (hne : l - (√(1 + l) - 1) ≠ 0) (hne1 : √(1 + l) - 1 ≠ 0) :
    (1 + l) / (l - (√(1 + l) - 1)) = 1 + 1 / (√(1 + l) - 1) := by
  grind

end TheIsotopeCoefficientOfASuperconductor
